import Mathlib

/-!
# Dipolar terms in the mode-coupling integrand of a ferromagnet at its Curie point

A three-dimensional ferromagnet with exchange and dipolar energy is taken at its Curie temperature, with Gaussian statics. In rescaled spin variables, fluctuations transverse (T) and longitudinal (L) to their wave vector have susceptibilities χ_T(k) = 1/k² and χ_L(k) = 1/(k² + Q²), where Q is the dipolar wave number. In mode-coupling theory a spin mode relaxes through precessional coupling to pairs of modes with wave numbers k and p. For a longitudinal mode at k and a transverse mode at p, the integrand of the relaxation rate contains the factor FLT = [1/χ_T(p) − 1/χ_L(k)]² χ_L(k) χ_T(p). Setting Q = 0 gives the isotropic factor of exchange alone. The theorems are algebraic identities for these expressions, with k, p and Q positive.
-/

open Real

namespace DipolarTermsInTheModeCoupling

/-- The longitudinal–transverse factor FLT equals χ_L(k)/χ_T(p) + χ_T(p)/χ_L(k) − 2. -/
theorem mixed_factor_eq_susceptibility_ratios (k p Q FLT : ℝ) (hk : 0 < k) (hp : 0 < p) (hQ : 0 < Q)
    (eFLT : FLT = (p ^ 2 - k ^ 2 - Q ^ 2) ^ 2 / ((k ^ 2 + Q ^ 2) * p ^ 2)) :
    FLT = p ^ 2 / (k ^ 2 + Q ^ 2) + (k ^ 2 + Q ^ 2) / p ^ 2 - 2 := by
  subst eFLT
  field_simp
  ring

/-- The difference χ_L(k) − χ_T(k), multiplied by the radial weight k², equals −Q²/(k² + Q²). -/
theorem radially_weighted_susceptibility_difference (k Q : ℝ) (hk : 0 < k) (hQ : 0 < Q) :
    k ^ 2 * (1 / (k ^ 2 + Q ^ 2) - 1 / k ^ 2) = (-Q ^ 2) / (k ^ 2 + Q ^ 2) := by
  field_simp
  ring

/-- The difference between FLT and its isotropic value at Q = 0, multiplied by k², equals Q²[k²/p² − p²/(k² + Q²)]. -/
theorem radially_weighted_dipolar_change_of_mixed_factor (k p Q FLT : ℝ) (hk : 0 < k) (hp : 0 < p) (hQ : 0 < Q)
    (hne : (k ^ 2 + 0 ^ 2) * p ^ 2 ≠ 0)
    (eFLT : FLT = (p ^ 2 - k ^ 2 - Q ^ 2) ^ 2 / ((k ^ 2 + Q ^ 2) * p ^ 2)) :
    k ^ 2 * (FLT - (p ^ 2 - k ^ 2 - 0 ^ 2) ^ 2 / ((k ^ 2 + 0 ^ 2) * p ^ 2)) = Q ^ 2 * (k ^ 2 / p ^ 2 - p ^ 2 / (k ^ 2 + Q ^ 2)) := by
  subst eFLT
  field_simp
  ring

/-- At equal wave numbers, p = k, the longitudinal–transverse factor equals Q⁴/[k²(k² + Q²)], that is, Q⁴ χ_L(k) χ_T(k). -/
theorem mixed_factor_at_equal_wave_numbers (k Q : ℝ) (hk : 0 < k) (hQ : 0 < Q) :
    (k ^ 2 - k ^ 2 - Q ^ 2) ^ 2 / ((k ^ 2 + Q ^ 2) * k ^ 2) = Q ^ 4 / (k ^ 2 * (k ^ 2 + Q ^ 2)) := by
  ring

end DipolarTermsInTheModeCoupling
